import Mathlib

/-!
# Linear interpolation of the electrostatic potential in a depleted germanium cell

In a one-dimensional model of depleted n-type germanium, a mesh cell runs from its left node at 0 to its right node at w. The donors are uniform and fully ionised, and mobile charge is left out of Poisson's equation. The potential is zero at the left node, and both nodal potentials lie on the continuous solution −f·x − Q·Ns·x²/(2·es).

Here x is the distance from the left node, w the cell width, Q the elementary charge, Ns the donor number density, es the absolute permittivity of the material, and f the electric field at the left node, pointing towards +x. psi is the continuous solution at x, chord is the linear interpolation between the two nodal potentials at x, and pnew is the mean of the two nodal potentials plus Q·Ns·w²/(8·es).
-/

open Real

namespace LinearInterpolationOfTheElectrostaticPotential

/-- The linearly interpolated potential minus the continuous solution at x equals −Q·Ns·x·(w − x)/(2·es). -/
theorem interpolated_potential_sub_exact_potential (x w Q Ns es f chord psi : ℝ) (hx : 0 < x) (hw : 0 < w) (hQ : 0 < Q) (hNs : 0 < Ns)
    (hes : 0 < es) (hf : 0 < f)
    (echord : chord = ((-f) * w - Q * Ns * w ^ 2 / (2 * es)) * x / w)
    (epsi : psi = (-f) * x - Q * Ns * x ^ 2 / (2 * es)) :
    chord - psi = (-Q) * Ns * x * (w - x) / (2 * es) := by
  subst epsi echord
  field_simp
  ring

/-- At the midpoint of the cell, the linearly interpolated potential minus the continuous solution equals −Q·Ns·w²/(8·es). -/
theorem interpolation_error_at_midpoint (w Q Ns es f : ℝ) (hw : 0 < w) (hQ : 0 < Q) (hNs : 0 < Ns) (hes : 0 < es) (hf : 0 < f) :
    ((-f) * w - Q * Ns * w ^ 2 / (2 * es)) * (w / 2) / w - ((-f) * (w / 2) - Q * Ns * (w / 2) ^ 2 / (2 * es)) = (-Q) * Ns * w ^ 2 / (8 * es) := by
  field_simp
  ring

/-- The product x·(w − x) equals a quarter of the squared cell width minus the squared distance of x from the midpoint. -/
theorem position_product_eq_quarter_width_sq_sub_midpoint_offset_sq (x w : ℝ) (hx : 0 < x) (hw : 0 < w) :
    x * (w - x) = w ^ 2 / 4 - (x - w / 2) ^ 2 := by
  ring

/-- The mean of the two nodal potentials plus Q·Ns·w²/(8·es) equals the continuous solution at the midpoint. -/
theorem corrected_midpoint_potential_eq_exact (w Q Ns es f pnew : ℝ) (hw : 0 < w) (hQ : 0 < Q) (hNs : 0 < Ns) (hes : 0 < es)
    (hf : 0 < f)
    (epnew : pnew = ((-f) * w - Q * Ns * w ^ 2 / (2 * es)) / 2 + Q * Ns * w ^ 2 / (8 * es)) :
    pnew = (-f) * (w / 2) - Q * Ns * (w / 2) ^ 2 / (2 * es) := by
  subst epnew
  ring

/-- The corrected midpoint potential pnew satisfies the discretised Poisson equation with node spacing w/2: the second difference quotient equals −Q·Ns/es. -/
theorem corrected_midpoint_potential_satisfies_discrete_poisson (w Q Ns es f pnew : ℝ) (hw : 0 < w) (hQ : 0 < Q) (hNs : 0 < Ns) (hes : 0 < es)
    (hf : 0 < f)
    (epnew : pnew = ((-f) * w - Q * Ns * w ^ 2 / (2 * es)) / 2 + Q * Ns * w ^ 2 / (8 * es)) :
    ((-f) * w - Q * Ns * w ^ 2 / (2 * es) - 2 * pnew) / (w / 2) ^ 2 = (-Q) * Ns / es := by
  subst epnew
  field_simp
  ring

end LinearInterpolationOfTheElectrostaticPotential
